import Mathlib

/-!
# Start-up of oxygen diffusion to a copper surface in a one-site model

Dissolved oxygen diffuses from an acid bath through a layer of fixed thickness to a copper surface, where it is reduced. The layer is modelled by a single site halfway between its outer edge and the surface, and this site represents a slab of thickness aa. The oxygen concentration is held at cb at the outer edge and at zero at the surface. At first contact the middle site still has the bath concentration.

Here dd is the diffusion coefficient of oxygen, aa the length of one diffusion step (half the thickness of the diffusion layer), cb the oxygen concentration in the bath, tt the time since first contact, and c1t the oxygen concentration at the middle site at time tt, given by cb/2 · (1 + exp(−2·dd·tt/aa²)).
-/

open Real

namespace StartUpOfOxygenDiffusionTo

/-- The time derivative of the given oxygen concentration at the middle site equals dd/aa² · (cb − 2·c1t). The concentration thus satisfies the one-site diffusion equation with zero concentration at the surface and cb at the outer edge. -/
theorem middle_site_concentration_satisfies_diffusion_equation (dd aa cb tt c1t : ℝ) (hdd : 0 < dd) (haa : 0 < aa) (hcb : 0 < cb) (htt : 0 < tt)
    (ec1t : c1t = cb / 2 * (1 + exp ((-2) * dd * tt / aa ^ 2))) :
    deriv (fun tt ↦ cb / 2 * (1 + exp ((-2) * dd * tt / aa ^ 2))) tt = dd / aa ^ 2 * (cb - 2 * c1t) := by
  subst ec1t
  have hder : HasDerivAt (fun tt ↦ cb / 2 * (1 + exp ((-2) * dd * tt / aa ^ 2))) _ tt :=
    ((((hasDerivAt_id' _).const_mul ((-2) * dd)).div_const (aa ^ 2)).exp.const_add 1).const_mul (cb / 2)
  rw [hder.deriv]
  ring

/-- At time zero, the formula for the oxygen concentration at the middle site gives the bath concentration cb. -/
theorem middle_site_concentration_starts_at_bath_value (dd aa cb : ℝ) (hdd : 0 < dd) (haa : 0 < aa) (hcb : 0 < cb) :
    cb / 2 * (1 + exp ((-2) * dd * 0 / aa ^ 2)) = cb := by
  norm_num

end StartUpOfOxygenDiffusionTo
